import Mathlib

/-!
# Added noise of a quantum-limited position detector

A linear detector continuously reads the position of a beam, one mode of which is a damped linear oscillator. The detector adds imprecision noise to the record and exerts a fluctuating back-action force on the beam. The two noises are taken as uncorrelated, and the product of their symmetrized two-sided spectra is taken at its quantum minimum, ħ²/4. All quantities refer to one fixed frequency. Here hb is the reduced Planck constant ħ, k is the modulus |χ| of the beam's mechanical susceptibility (displacement per force), and s is the spectrum of the back-action force. The imprecision spectrum is then hb²/(4s), the back-action contributes k²s to the displacement spectrum, and the added noise is their sum.
-/

open Real

namespace AddedNoiseOfAQuantumLimited

/-- The derivative of the added noise with respect to the back-action force spectrum is zero where that spectrum equals ħ/(2|χ|). -/
theorem added_noise_stationary_at_balanced_force_spectrum (hb k : ℝ) (hhb : 0 < hb) (hk : 0 < k) :
    deriv (fun s ↦ hb ^ 2 / (4 * s) + k ^ 2 * s) (hb / (2 * k)) = 0 := by
  have hder : HasDerivAt (fun s ↦ hb ^ 2 / (4 * s) + k ^ 2 * s) _ (hb / (2 * k)) :=
    ((hasDerivAt_const _ (hb ^ 2)).fun_div ((hasDerivAt_id' _).const_mul 4) (by positivity)).fun_add ((hasDerivAt_id' _).const_mul (k ^ 2))
  rw [hder.deriv]
  field_simp
  ring

/-- At the back-action force spectrum ħ/(2|χ|), the added noise equals ħ|χ|. -/
theorem added_noise_at_balanced_force_spectrum (hb k : ℝ) (hhb : 0 < hb) (hk : 0 < k) :
    hb ^ 2 / (4 * (hb / (2 * k))) + k ^ 2 * (hb / (2 * k)) = hb * k := by
  field_simp
  ring

end AddedNoiseOfAQuantumLimited
